import Mathlib

/-!
# Composition of AlGaN grown from AlCl₃ and GaCl: dependence on H₂ and HCl

AlₓGa₁₋ₓN grows from ideal gases by AlCl₃ + NH₃ ⇌ AlN + 3HCl and GaCl + NH₃ ⇌ GaN + HCl + H₂ (equilibrium constants KA, KG). The crystal, an ideal solution of nA moles AlN and nG moles GaN, is in equilibrium with the surface gas. pA, pG, pN, pC, pH are reduced surface pressures (divided by standard pressure) of AlCl₃, GaCl, NH₃, HCl, H₂. In the unit conversion they are dimensional and w is standard pressure; in the sensitivities w = (KA/KG)·pA/pG.

Growth is steady, with one film transport coefficient for all reactive gases. a, b are the reduced supply pressures of AlCl₃, GaCl, and y is the aluminium fraction x. In the quadratic, w = pC³/(KA·pN) and z = pC·pH/(KG·pN) are the reduced AlCl₃ and GaCl pressures in equilibrium with pure AlN and GaN, and D = z − w.
-/

open Real

namespace CompositionOfAlganGrownFromAlcl

/-- The derivative of the ideal Gibbs energy of mixing, in units of RT, with respect to the amount of AlN at fixed amount of GaN is the logarithm of the AlN mole fraction. -/
theorem mixing_term_derivative_eq_log_aln_fraction (nA nG : ℝ) (hnA : 0 < nA) (hnG : 0 < nG) :
    deriv (fun nA ↦ nA * log (nA / (nA + nG)) + nG * log (nG / (nA + nG))) nA = log (nA / (nA + nG)) := by
  have hder : HasDerivAt (fun nA ↦ nA * log (nA / (nA + nG)) + nG * log (nG / (nA + nG))) _ nA :=
    ((hasDerivAt_id' _).fun_mul (((hasDerivAt_id' _).fun_div ((hasDerivAt_id' _).add_const nG) (by positivity)).log (by positivity))).fun_add ((((hasDerivAt_const _ nG).fun_div ((hasDerivAt_id' _).add_const nG) (by positivity)).log (by positivity)).const_mul nG)
  rw [hder.deriv]
  field_simp
  ring

/-- The derivative of the ideal Gibbs energy of mixing, in units of RT, with respect to the amount of GaN at fixed amount of AlN is the logarithm of the GaN mole fraction. -/
theorem mixing_term_derivative_eq_log_gan_fraction (nA nG : ℝ) (hnA : 0 < nA) (hnG : 0 < nG) :
    deriv (fun nG ↦ nA * log (nA / (nA + nG)) + nG * log (nG / (nA + nG))) nG = log (nG / (nA + nG)) := by
  have hder : HasDerivAt (fun nG ↦ nA * log (nA / (nA + nG)) + nG * log (nG / (nA + nG))) _ nG :=
    ((((hasDerivAt_const _ nA).fun_div ((hasDerivAt_id' _).const_add nA) (by positivity)).log (by positivity)).const_mul nA).fun_add ((hasDerivAt_id' _).fun_mul (((hasDerivAt_id' _).fun_div ((hasDerivAt_id' _).const_add nA) (by positivity)).log (by positivity)))
  rw [hder.deriv]
  field_simp
  ring

/-- The mass-action expression for the AlN fraction divided by that for the GaN fraction equals (KA/KG)·pA·pH/(pG·pC²). The ammonia pressure and one power of the HCl pressure cancel. -/
theorem ratio_of_mass_action_expressions (KA KG pA pG pN pC pH : ℝ) (hKA : 0 < KA) (hKG : 0 < KG) (hpA : 0 < pA) (hpG : 0 < pG)
    (hpN : 0 < pN) (hpC : 0 < pC) (hpH : 0 < pH) :
    KA * pA * pN / pC ^ 3 / (KG * pG * pN / (pC * pH)) = KA / KG * pA * pH / (pG * pC ^ 2) := by
  field_simp

/-- The quotient pA·pH/(pG·pC²) formed with each pressure divided by the standard pressure w equals the same quotient of the dimensional pressures multiplied by w. -/
theorem pressure_quotient_unit_conversion (pA pG pC pH w : ℝ) (hpA : 0 < pA) (hpG : 0 < pG) (hpC : 0 < pC) (hpH : 0 < pH)
    (hw : 0 < w) :
    pA / w * (pH / w) / (pG / w * (pC / w) ^ 2) = pA * pH * w / (pG * pC ^ 2) := by
  field_simp

/-- For the aluminium fraction x = ρ/(1 + ρ) with ρ = w·pH/pC², the sensitivity pH·∂x/∂pH to the surface H₂ pressure is ρ/(1 + ρ)². The surface HCl pressure and w = (KA/KG)·pA/pG are held fixed. -/
theorem aluminium_fraction_sensitivity_to_surface_hydrogen (pC pH w : ℝ) (hpC : 0 < pC) (hpH : 0 < pH) (hw : 0 < w) :
    pH * deriv (fun pH ↦ w * pH / pC ^ 2 / (1 + w * pH / pC ^ 2)) pH = w * pH / pC ^ 2 / (1 + w * pH / pC ^ 2) ^ 2 := by
  have hder : HasDerivAt (fun pH ↦ w * pH / pC ^ 2 / (1 + w * pH / pC ^ 2)) _ pH :=
    (((hasDerivAt_id' _).const_mul w).div_const (pC ^ 2)).fun_div ((((hasDerivAt_id' _).const_mul w).div_const (pC ^ 2)).const_add 1) (by positivity)
  rw [hder.deriv]
  ring

/-- For the aluminium fraction x = ρ/(1 + ρ) with ρ = w·pH/pC², the sensitivity pC·∂x/∂pC to the surface HCl pressure is −2ρ/(1 + ρ)². The surface H₂ pressure and w = (KA/KG)·pA/pG are held fixed. -/
theorem aluminium_fraction_sensitivity_to_surface_hcl (pC pH w : ℝ) (hpC : 0 < pC) (hpH : 0 < pH) (hw : 0 < w) :
    pC * deriv (fun pC ↦ w * pH / pC ^ 2 / (1 + w * pH / pC ^ 2)) pC = (-2) * (w * pH / pC ^ 2) / (1 + w * pH / pC ^ 2) ^ 2 := by
  have hder : HasDerivAt (fun pC ↦ w * pH / pC ^ 2 / (1 + w * pH / pC ^ 2)) _ pC :=
    ((hasDerivAt_const _ (w * pH)).fun_div ((hasDerivAt_id' _).fun_pow 2) (by positivity)).fun_div (((hasDerivAt_const _ (w * pH)).fun_div ((hasDerivAt_id' _).fun_pow 2) (by positivity)).const_add 1) (by positivity)
  rw [hder.deriv]
  field_simp
  ring

/-- The dimensionless growth rate from the gallium balance, b/(1 − y) − z, minus that from the aluminium balance, a/y − w, gives (z − w)·y² + (a + b − (z − w))·y − a when multiplied by y(1 − y). -/
theorem growth_rate_difference_gives_composition_quadratic (a b z w y : ℝ) (ha : 0 < a) (hb : 0 < b) (hz : 0 < z) (hw : 0 < w) (hy : 0 < y)
    (hne : 1 - y ≠ 0) :
    y * (1 - y) * (b / (1 - y) - z - (a / y - w)) = (z - w) * y ^ 2 + (a + b - (z - w)) * y - a := by
  field_simp
  ring

/-- The discriminant (a + b − D)² + 4aD of the composition quadratic D·y² + (a + b − D)·y − a equals (D + a − b)² + 4ab. -/
theorem discriminant_of_composition_quadratic (a b D : ℝ) (ha : 0 < a) (hb : 0 < b) :
    (a + b - D) ^ 2 + 4 * a * D = (D + a - b) ^ 2 + 4 * a * b := by
  ring

end CompositionOfAlganGrownFromAlcl
